# Boltzmann weights and average sign of a finite Hermitian Hamiltonian, bounded by a sign-free partner at β ≥ 0

Take three basis states with zero diagonal energies and the same positive matrix element $t$ between every pair. At inverse temperature $\beta>0$, the closed path $1\to2\to3\to1$ enters the expansion of $\operatorname{Tr}e^{-\beta H}$ with three factors $-\beta t$, so its weight is negative. If $t$ is replaced by $-t$, every path has positive weight.

The eigenvalues of $H$ are $2t,-t,-t$. With $x=\beta t$, the two traces are $e^{-2x}+2e^{x}$ for the original matrix and $e^{2x}+2e^{-x}$ for the altered one. The second exceeds the first by $4\sinh x\,(\cosh x-1)>0$, which is the weight lost to cancellation. With only two states, every closed path has an even number of hops and nothing cancels.

## Hamiltonian, sign-free partner and average sign

Let $H$ be a square matrix over a finite set of basis states, `n`, with elements in `𝕜`, which stands for $\mathbb R$ or $\mathbb C$.

```lean
import Mathlib

open Matrix

namespace SignProblem

noncomputable section

variable {𝕜 : Type*} [RCLike 𝕜] {n : Type*} [Fintype n] [DecidableEq n]
```

The Boltzmann operator is $e^{-\beta H}$, with $\beta$ a real number.

```lean
/-- The Boltzmann operator `exp(-βH)` of a Hamiltonian matrix `H`. -/
def boltzmann (β : ℝ) (H : Matrix n n 𝕜) : Matrix n n 𝕜 :=
  NormedSpace.exp ((-β) • H)
```

The sign-free partner $G$ is a real matrix with $G_{ii}=\operatorname{Re}H_{ii}$ and $G_{ij}=-|H_{ij}|$ for $i\neq j$. It depends on the chosen basis.

```lean
/-- The sign-free Hamiltonian: the diagonal of `H` is kept (its real part), and each
off-diagonal element is replaced by minus its modulus. -/
def signFree (H : Matrix n n 𝕜) : Matrix n n ℝ :=
  Matrix.of fun i j => if i = j then RCLike.re (H i i) else -‖H i j‖
```

The partition function is $Z_H=\operatorname{Re}\operatorname{Tr}e^{-\beta H}$. Part (g) shows that for Hermitian $H$ taking the real part discards nothing.

```lean
/-- The partition function, the real part of the trace of the Boltzmann operator. -/
def partitionFunction (β : ℝ) (H : Matrix n n 𝕜) : ℝ :=
  RCLike.re (boltzmann β H).trace
```

The average sign is $Z_H/Z_G$. For Hermitian $H$ and $\beta\ge0$ it is the mean sign (for complex $H$, the mean phase factor) of the path weights when closed paths in this basis are sampled with the moduli of their weights. Here a path is a sequence of hops at given imaginary times. Its weight has a factor $-H_{ij}$ for each hop and a positive exponential factor for the diagonal energies between hops.

```lean
/-- The average sign: the partition function of `H` over that of its sign-free Hamiltonian. -/
def averageSign (β : ℝ) (H : Matrix n n 𝕜) : ℝ :=
  partitionFunction β H / partitionFunction β (signFree H)
```

## (a) Elements of the exponential

Show that each element of a matrix exponential is given by its own convergent series:
$$(e^A)_{ij}=\sum_{k=0}^{\infty}\frac{(A^k)_{ij}}{k!}.$$

**Solution.** The series $\sum_k A^k/k!$ converges to $e^A$ in a matrix norm. Reading off one element is linear and continuous, so it may be done term by term. In Lean, `HasSum` states both the convergence and the value, and `φ` is the map that reads off the element.

```lean
/-- Each element of a matrix exponential is the sum of the elements of its power series. -/
theorem exp_entry_hasSum (A : Matrix n n 𝕜) (i j : n) :
    HasSum (fun k : ℕ => ((k.factorial : ℝ)⁻¹) • (A ^ k) i j) (NormedSpace.exp A i j) := by
  let _ : NormedRing (Matrix n n 𝕜) := Matrix.linftyOpNormedRing
  let _ : NormedAlgebra ℝ (Matrix n n 𝕜) := Matrix.linftyOpNormedAlgebra
  have h := NormedSpace.exp_series_hasSum_exp' (𝕂 := ℝ) A
  let φ : Matrix n n 𝕜 →+ 𝕜 :=
    { toFun := fun M => M i j, map_zero' := rfl, map_add' := fun _ _ => rfl }
  exact h.map φ (continuous_id.matrix_elem i j)
```

## (b) Shifting the energy zero

Show that for real $c$
$$e^{A}=e^{-c}\,e^{A+c\mathbb 1}.$$

**Solution.** Write $A=-c\mathbb 1+(A+c\mathbb 1)$. The two terms commute, so the exponential factorises, and the series gives $e^{-c\mathbb 1}=e^{-c}\mathbb 1$. These facts are `hc` and `hs` in the proof.

```lean
/-- Adding a constant `c` to the exponent is compensated by the scalar factor `exp(-c)`. -/
theorem exp_shift (A : Matrix n n 𝕜) (c : ℝ) :
    NormedSpace.exp A = Real.exp (-c) • NormedSpace.exp (A + c • (1 : Matrix n n 𝕜)) := by
  -- the exponential of a multiple of the identity
  have hs : NormedSpace.exp ((-c) • (1 : Matrix n n 𝕜)) = Real.exp (-c) • 1 := by
    ext i j
    refine (exp_entry_hasSum _ i j).unique ?_
    have h : HasSum (fun k : ℕ => ((k.factorial : ℝ)⁻¹) • (-c) ^ k) (Real.exp (-c)) := by
      rw [Real.exp_eq_exp_ℝ]
      exact NormedSpace.exp_series_hasSum_exp' (𝕂 := ℝ) (-c)
    have h2 := h.smul_const ((1 : Matrix n n 𝕜) i j)
    rw [Matrix.smul_apply]
    convert h2 using 1
    funext k
    rw [smul_pow, one_pow, Matrix.smul_apply, smul_smul, smul_eq_mul]
  have hc : Commute ((-c) • (1 : Matrix n n 𝕜)) (A + c • (1 : Matrix n n 𝕜)) :=
    (Commute.one_left _).smul_left _
  have h := Matrix.exp_add_of_commute _ _ hc
  have e : (-c) • (1 : Matrix n n 𝕜) + (A + c • (1 : Matrix n n 𝕜)) = A := by module
  rw [e, hs, smul_mul_assoc, one_mul] at h
  exact h
```

## (c) Domination passes to exponentials

Let $B$ be real with $|A_{ij}|\le B_{ij}$ for all $i,j$. Show that
$$|(e^A)_{ij}|\le (e^B)_{ij}.$$

**Solution.** First, $|(A^k)_{ij}|\le(B^k)_{ij}$ by induction. For $k=0$ both powers are the identity. For the next power,
$$|(A^{k+1})_{ij}|\le\sum_l|(A^k)_{il}|\,|A_{lj}|\le\sum_l (B^k)_{il}B_{lj}=(B^{k+1})_{ij}.$$
Dividing by $k!$ and summing over $k$ with (a) gives the claim. The induction is `hp`; it compares sums over paths of $k$ steps.

```lean
/-- If the elements of `B` bound the moduli of the elements of `A`, then the same holds
for the exponentials. -/
theorem norm_exp_le_of_dominated (A : Matrix n n 𝕜) (B : Matrix n n ℝ)
    (h : ∀ i j, ‖A i j‖ ≤ B i j) (i j : n) :
    ‖NormedSpace.exp A i j‖ ≤ NormedSpace.exp B i j := by
  -- domination of every power: a sum over paths with k steps
  have hp : ∀ (k : ℕ) (i j : n), ‖(A ^ k) i j‖ ≤ (B ^ k) i j := by
    intro k
    induction k with
    | zero =>
      intro i j
      rw [pow_zero, pow_zero, Matrix.one_apply, Matrix.one_apply]
      split_ifs <;> simp
    | succ k ih =>
      intro i j
      rw [pow_succ, pow_succ, Matrix.mul_apply, Matrix.mul_apply]
      refine (norm_sum_le _ _).trans (Finset.sum_le_sum fun l _ => ?_)
      rw [norm_mul]
      exact mul_le_mul (ih i l) (h l j) (norm_nonneg _) ((norm_nonneg _).trans (ih i l))
  refine (exp_entry_hasSum A i j).norm_le_of_bounded (exp_entry_hasSum B i j) fun k => ?_
  have hk : (0 : ℝ) ≤ (k.factorial : ℝ)⁻¹ := by positivity
  rw [norm_smul, Real.norm_of_nonneg hk, smul_eq_mul]
  exact mul_le_mul_of_nonneg_left (hp k i j) hk
```

## (d) The bound on Boltzmann weights

Let $H$ have a real diagonal and let $\beta\ge0$. Show that
$$|(e^{-\beta H})_{ij}|\le(e^{-\beta G})_{ij}.$$

**Solution.** Part (c) does not apply directly, because $-\beta G_{ii}$ may be negative. Choose $c\ge\beta H_{ii}$ for all $i$; the sum of all $|\beta H_{ii}|$ will do. Compare $A=c\mathbb 1-\beta H$ with $B=c\mathbb 1-\beta G$:

- on the diagonal, $A_{ii}=B_{ii}=c-\beta H_{ii}\ge0$;
- off the diagonal, $|A_{ij}|=\beta|H_{ij}|=B_{ij}$, which uses $\beta\ge0$.

Part (c) gives $|(e^A)_{ij}|\le(e^B)_{ij}$, and multiplying by $e^{-c}$ removes the shift by (b). The hypothesis `hd` says that the diagonal is real; $H$ need not be Hermitian here. In the proof, `e` and `e2` compute the two diagonal elements.

```lean
/-- For a Hamiltonian with real diagonal and `β ≥ 0`, each element of `exp(-βH)` is bounded
in modulus by the corresponding element for the sign-free Hamiltonian. -/
theorem norm_boltzmann_le (H : Matrix n n 𝕜) (hd : ∀ i, (RCLike.re (H i i) : 𝕜) = H i i)
    {β : ℝ} (hβ : 0 ≤ β) (i j : n) :
    ‖boltzmann β H i j‖ ≤ boltzmann β (signFree H) i j := by
  -- an energy shift that makes the diagonal of the exponent nonnegative
  obtain ⟨c, hc⟩ : ∃ c : ℝ, ∀ i, β * RCLike.re (H i i) ≤ c :=
    ⟨∑ i, |β * RCLike.re (H i i)|, fun i => (le_abs_self _).trans
      (Finset.single_le_sum (f := fun i => |β * RCLike.re (H i i)|)
        (fun _ _ => abs_nonneg _) (Finset.mem_univ i))⟩
  unfold boltzmann
  rw [exp_shift ((-β) • H) c, exp_shift ((-β) • signFree H) c, Matrix.smul_apply,
    Matrix.smul_apply, norm_smul, Real.norm_of_nonneg (Real.exp_pos _).le, smul_eq_mul]
  refine mul_le_mul_of_nonneg_left (norm_exp_le_of_dominated _ _ ?_ i j) (Real.exp_pos _).le
  intro i j
  by_cases h : i = j
  · subst h
    have e : ((-β) • H + c • (1 : Matrix n n 𝕜)) i i
        = ((c - β * RCLike.re (H i i) : ℝ) : 𝕜) := by
      rw [Matrix.add_apply, Matrix.smul_apply, Matrix.smul_apply, Matrix.one_apply_eq,
        RCLike.real_smul_eq_coe_mul, RCLike.real_smul_eq_coe_mul]
      push_cast
      linear_combination (β : 𝕜) * hd i
    have e2 : ((-β) • signFree H + c • (1 : Matrix n n ℝ)) i i
        = c - β * RCLike.re (H i i) := by
      simp only [Matrix.add_apply, Matrix.smul_apply, Matrix.one_apply_eq, signFree,
        Matrix.of_apply, if_true, smul_eq_mul]
      ring
    rw [e, e2, RCLike.norm_ofReal, abs_of_nonneg (sub_nonneg.mpr (hc i))]
  · simp [signFree, h, norm_smul, abs_of_nonneg hβ]
```

## (e) Stoquastic Hamiltonians

Let $H$ be real with $H_{ij}\le0$ for $i\ne j$, and let $\beta\ge0$. Show that
$$(e^{-\beta H})_{ij}\ge0.$$

**Solution.** Here $-|H_{ij}|=H_{ij}$ off the diagonal, so $G=H$. Part (d) then reads $|(e^{-\beta H})_{ij}|\le(e^{-\beta H})_{ij}$, and the left side is nonnegative. Symmetry of $H$ is not required.

```lean
/-- A real Hamiltonian with nonpositive off-diagonal elements (a stoquastic one) has
nonnegative Boltzmann weights for `β ≥ 0`. -/
theorem boltzmann_nonneg_of_stoquastic (H : Matrix n n ℝ) (h : ∀ i j, i ≠ j → H i j ≤ 0)
    {β : ℝ} (hβ : 0 ≤ β) (i j : n) : 0 ≤ boltzmann β H i j := by
  have hG : signFree H = H := by
    ext i j
    by_cases hij : i = j
    · subst hij
      simp [signFree]
    · simp [signFree, hij, abs_of_nonpos (h i j hij)]
  have hb := norm_boltzmann_le H (fun i => by simp) hβ i j
  rw [hG] at hb
  exact (norm_nonneg _).trans hb
```

## (f) Composing imaginary-time steps

Show that for real $a,b$
$$e^{-(a+b)H}=e^{-aH}e^{-bH}.$$

**Solution.** The matrices $-aH$ and $-bH$ commute, so the exponential of their sum is the product of their exponentials.

```lean
/-- Imaginary-time evolutions compose: `exp(-(a+b)H) = exp(-aH) exp(-bH)`. -/
theorem boltzmann_add (a b : ℝ) (H : Matrix n n 𝕜) :
    boltzmann (a + b) H = boltzmann a H * boltzmann b H := by
  unfold boltzmann
  rw [← Matrix.exp_add_of_commute _ _ (((Commute.refl H).smul_left (-a)).smul_right (-b))]
  congr 1
  module
```

## (g) The trace as a sum of squares

Let $H$ be Hermitian. Show that
$$\operatorname{Tr}e^{-\beta H}=\sum_{i,j}\bigl|(e^{-\beta H/2})_{ij}\bigr|^2.$$

**Solution.** Put $K=e^{-\beta H/2}$. Since $H^\dagger=H$ and $\beta$ is real, $K^\dagger=K$. By (f), $e^{-\beta H}=KK=KK^\dagger$, whose trace is $\sum_{i,j}K_{ij}\overline{K_{ij}}$. Lean writes the adjoint as `ᴴ`. The right side of the theorem is a real number regarded as an element of `𝕜`, so the trace is real.

```lean
/-- For Hermitian `H` the trace of `exp(-βH)` is the sum of the squared moduli of the
elements of `exp(-βH/2)`. -/
theorem trace_boltzmann (H : Matrix n n 𝕜) (hH : H.IsHermitian) (β : ℝ) :
    (boltzmann β H).trace = ((∑ i, ∑ j, ‖boltzmann (β / 2) H i j‖ ^ 2 : ℝ) : 𝕜) := by
  have hK : (boltzmann (β / 2) H)ᴴ = boltzmann (β / 2) H := by
    unfold boltzmann
    rw [← Matrix.exp_conjTranspose, Matrix.conjTranspose_smul, star_trivial, hH.eq]
  have h : boltzmann β H = boltzmann (β / 2) H * (boltzmann (β / 2) H)ᴴ := by
    rw [hK, ← boltzmann_add, add_halves]
  rw [h]
  simp only [Matrix.trace, Matrix.diag_apply, Matrix.mul_apply, Matrix.conjTranspose_apply]
  push_cast
  exact Finset.sum_congr rfl fun i _ => Finset.sum_congr rfl fun j _ => RCLike.mul_conj _
```

## (h) Positivity of the partition function

Let $H$ be Hermitian on at least one basis state. Show that for every real $\beta$
$$Z_H>0.$$

**Solution.** By (g), $Z_H$ is a sum of squares, so it suffices that $K=e^{-\beta H/2}$ has a nonzero element. By (f), $K\,e^{\beta H/2}=\mathbb 1$. If $K$ were zero, this would read $0=\mathbb 1$, which is impossible when there is a state. That last condition is `[Nonempty n]`.

```lean
/-- The partition function of a Hermitian Hamiltonian on at least one basis state is strictly
positive. -/
theorem partitionFunction_pos [Nonempty n] (H : Matrix n n 𝕜) (hH : H.IsHermitian) (β : ℝ) :
    0 < partitionFunction β H := by
  unfold partitionFunction
  rw [trace_boltzmann H hH, RCLike.ofReal_re]
  -- the Boltzmann operator is invertible, so some element is nonzero
  obtain ⟨i, j, hij⟩ : ∃ i j, boltzmann (β / 2) H i j ≠ 0 := by
    by_contra! h
    have h0 : boltzmann (β / 2) H = 0 := by
      ext i j
      exact h i j
    have h1 := boltzmann_add (β / 2) (-(β / 2)) H
    rw [h0, zero_mul, add_neg_cancel] at h1
    simp [boltzmann, NormedSpace.exp_zero] at h1
  exact Finset.sum_pos' (fun _ _ => Finset.sum_nonneg fun _ _ => sq_nonneg _)
    ⟨i, Finset.mem_univ i, Finset.sum_pos' (fun _ _ => sq_nonneg _)
      ⟨j, Finset.mem_univ j, pow_pos (norm_pos_iff.mpr hij) 2⟩⟩
```

## (i) The range of the average sign

Let $H$ be Hermitian on at least one basis state and let $\beta\ge0$. Show that
$$0<\frac{Z_H}{Z_G}\le1.$$

**Solution.** A Hermitian matrix has a real diagonal, so (d) applies. Summing its diagonal case,
$$Z_H=\sum_i\operatorname{Re}(e^{-\beta H})_{ii}\le\sum_i|(e^{-\beta H})_{ii}|\le\sum_i(e^{-\beta G})_{ii}=Z_G.$$
With $Z_H>0$ from (h), $Z_G$ is positive too, and division gives both bounds. The interval $(0,1]$ is `Set.Ioc (0 : ℝ) 1`.

For Monte Carlo sampling of the paths described above, with no discretisation of imaginary time, this means that the exact average sign is never zero. The theorem gives no estimate of how small it becomes as $\beta$ or the system size changes. A small average sign raises the number of samples needed for a given relative accuracy.

```lean
/-- For a Hermitian Hamiltonian on at least one basis state and `β ≥ 0`, the average sign is
positive and at most one. -/
theorem averageSign_mem_Ioc [Nonempty n] (H : Matrix n n 𝕜) (hH : H.IsHermitian)
    {β : ℝ} (hβ : 0 ≤ β) : averageSign β H ∈ Set.Ioc (0 : ℝ) 1 := by
  have hd : ∀ i, (RCLike.re (H i i) : 𝕜) = H i i := fun i =>
    RCLike.conj_eq_iff_re.mp (hH.apply i i)
  have hle : partitionFunction β H ≤ partitionFunction β (signFree H) := by
    unfold partitionFunction
    simp only [Matrix.trace, Matrix.diag_apply, map_sum]
    refine Finset.sum_le_sum fun i _ => ?_
    simpa only [RCLike.re_to_real] using
      (RCLike.re_le_norm _).trans (norm_boltzmann_le H hd hβ i i)
  have hpos := partitionFunction_pos H hH β
  have hG := hpos.trans_le hle
  exact ⟨div_pos hpos hG, (div_le_one hG).mpr hle⟩
```

## (j) A sign rule makes the average sign one

Let $H$ be real symmetric on at least one basis state. Suppose there are signs $s_i=\pm1$ with $s_iH_{ij}s_j\le0$ for all $i\ne j$. Show that for every real $\beta$
$$\frac{Z_H}{Z_G}=1.$$

**Solution.** Let $S$ be the diagonal matrix of the $s_i$, so $S^2=\mathbb 1$ and $S^{-1}=S$. The matrix $SHS$ has diagonal $s_i^2H_{ii}=H_{ii}$. Its off-diagonal elements are nonpositive with modulus $|H_{ij}|$, so they equal $-|H_{ij}|$. Hence $G=SHS^{-1}$ and $e^{-\beta G}=Se^{-\beta H}S^{-1}$. Cyclicity of the trace gives $Z_G=Z_H$, which is nonzero by (h). For $\beta<0$ the ratio is still one, but it need not be the mean sign of the path weights.

The signs are the function `s`, and `hs` encodes $s_i=\pm1$ as $s_i^2=1$. The steps `hG`, `hB` and `hZ` are the three equalities above. This is the situation of a Marshall-type sign rule, with the existence of the signs assumed. The three-state example admits none: each product $s_1s_2$, $s_2s_3$, $s_3s_1$ would have to be $-1$, yet together they multiply to $+1$.

```lean
/-- If flipping the signs of some basis states makes all off-diagonal elements of a real symmetric
Hamiltonian nonpositive, and there is at least one basis state, then the average sign equals one. -/
theorem averageSign_eq_one_of_sign_rule [Nonempty n] (H : Matrix n n ℝ) (hH : H.IsHermitian)
    (s : n → ℝ) (hs : ∀ i, s i * s i = 1) (h : ∀ i j, i ≠ j → s i * H i j * s j ≤ 0)
    (β : ℝ) : averageSign β H = 1 := by
  obtain ⟨S, hS⟩ : ∃ S : Matrix n n ℝ, S = Matrix.diagonal s := ⟨_, rfl⟩
  have hSS : S * S = 1 := by
    rw [hS, Matrix.diagonal_mul_diagonal]
    simp [hs]
  have hinv : S⁻¹ = S := Matrix.inv_eq_right_inv hSS
  have hU : IsUnit S := ⟨⟨S, S, hSS, hSS⟩, rfl⟩
  -- the sign-free Hamiltonian is H in the basis with flipped signs
  have hG : signFree H = S * H * S⁻¹ := by
    rw [hinv, hS]
    ext i j
    rw [Matrix.mul_diagonal, Matrix.diagonal_mul]
    by_cases hij : i = j
    · subst hij
      simp only [signFree, Matrix.of_apply, if_true, RCLike.re_to_real]
      linear_combination (-H i i) * hs i
    · have ha : |s i * H i j * s j| = |H i j| := by
        rcases mul_self_eq_one_iff.mp (hs i) with h1 | h1 <;>
          rcases mul_self_eq_one_iff.mp (hs j) with h2 | h2 <;> simp [h1, h2]
      rw [abs_of_nonpos (h i j hij)] at ha
      simp only [signFree, Matrix.of_apply, if_neg hij, Real.norm_eq_abs]
      linarith
  have hB : boltzmann β (signFree H) = S * boltzmann β H * S⁻¹ := by
    unfold boltzmann
    rw [hG, ← Matrix.exp_conj _ _ hU, Matrix.mul_smul, Matrix.smul_mul]
  have hZ : partitionFunction β (signFree H) = partitionFunction β H := by
    unfold partitionFunction
    rw [hB, Matrix.trace_mul_comm, ← mul_assoc, hinv, hSS, one_mul]
  unfold averageSign
  rw [hZ]
  exact div_self (partitionFunction_pos H hH β).ne'

end

end SignProblem
```

```lean
#print axioms SignProblem.boltzmann_nonneg_of_stoquastic
#print axioms SignProblem.averageSign_mem_Ioc
#print axioms SignProblem.averageSign_eq_one_of_sign_rule
```

```
'SignProblem.boltzmann_nonneg_of_stoquastic' depends on axioms: [propext, Classical.choice, Quot.sound]
'SignProblem.averageSign_mem_Ioc' depends on axioms: [propext, Classical.choice, Quot.sound]
'SignProblem.averageSign_eq_one_of_sign_rule' depends on axioms: [propext, Classical.choice, Quot.sound]
```
